import Mathlib

/-!
# HNO₂ growth and induction time in a model silicon etch bath

In a well-mixed model bath with excess HF and HNO₃, silicon consumes HNO₂, which is regenerated from the NO formed. The liquid volume vv, exposed silicon area aa and rate constants are fixed. With c the bulk HNO₂ concentration, silicon consumes kk·c per area, where the effective rate constant kk includes film transport. The net gain per molecule consumed is gs > 0, and the bulk loses dd·c per volume. The balance is vv·dc/dtt = (gs·kk·aa − dd·vv)·c, where tt is the time since the wafers entered; ya is the initial value of c.

The loading aa/vv divided by its critical value is xs = gs·kk·aa/(dd·vv), so the growth rate is dd·(xs − 1). For xs > 1, the induction time to reach a working level c₁ > ya is ln(c₁/ya) times 1/(dd·(xs − 1)).
-/

open Real

namespace HnoGrowthAndInductionTimeIn

/-- The concentration c = ya·exp((gs·kk·aa/vv − dd)·tt) satisfies the HNO₂ balance: vv·dc/dtt equals the net production at the wafers, gs·kk·aa·c, minus the bulk loss, dd·vv·c. -/
theorem exponential_concentration_satisfies_hno2_balance (tt ya gs kk aa vv dd : ℝ) (htt : 0 < tt) (hya : 0 < ya) (hgs : 0 < gs) (hkk : 0 < kk)
    (haa : 0 < aa) (hvv : 0 < vv) (hdd : 0 < dd) :
    vv * deriv (fun tt ↦ ya * exp ((gs * kk * aa / vv - dd) * tt)) tt = (gs * kk * aa - dd * vv) * ya * exp ((gs * kk * aa / vv - dd) * tt) := by
  have hder : HasDerivAt (fun tt ↦ ya * exp ((gs * kk * aa / vv - dd) * tt)) _ tt :=
    ((hasDerivAt_id' _).const_mul (gs * kk * aa / vv - dd)).exp.const_mul ya
  rw [hder.deriv]
  field_simp

/-- At fixed dd, xs times the derivative of ln(1/(dd·(xs − 1))) with respect to xs equals −xs/(xs − 1). For xs > 1, this is the logarithmic sensitivity of the induction time's factor 1/(dd·(xs − 1)) to the relative loading xs. -/
theorem logarithmic_sensitivity_of_induction_factor_to_loading (dd xs : ℝ) (hdd : 0 < dd) (hxs : 0 < xs) (hne : dd * (xs - 1) ≠ 0) (hne1 : xs - 1 ≠ 0) :
    xs * deriv (fun xs ↦ log (1 / (dd * (xs - 1)))) xs = (-xs) / (xs - 1) := by
  have hder : HasDerivAt (fun xs ↦ log (1 / (dd * (xs - 1)))) _ xs :=
    ((hasDerivAt_const _ 1).fun_div (((hasDerivAt_id' _).sub_const 1).const_mul dd) hne).log (by positivity)
  rw [hder.deriv]
  field_simp
  ring

end HnoGrowthAndInductionTimeIn
